import Mathlib

/-!
# Coexistence pressures and disproportionation of an intermediate compound

The pure solids M, MX_a and MX_b, with one M atom per formula unit and b = a + d, exchange X with pure, ideal X₂ gas. Their molar Gibbs energies are Gz, Ga and Gb. tau is the gas constant times the temperature, u the standard chemical potential of X₂, and x the logarithm of the gas pressure divided by the standard pressure. La, Lab and Lb are the values of x at which the gas coexists with the pairs M/MX_a, MX_a/MX_b and M/MX_b; their formulas from reaction equilibrium are premises.

The chemical potential per mole of X atoms is (u + tau·x)/2. The potential Ω of a solid is its molar Gibbs energy minus its X content per formula unit times this chemical potential; for M it is Gz.
-/

open Real

namespace CoexistencePressuresAndDisproportionationOfAn

/-- The logarithmic coexistence pressure of M/MX_b, multiplied by b, equals a times that of M/MX_a plus d times that of MX_a/MX_b. -/
theorem interpolation_rule_for_log_coexistence_pressures (a d tau Gz Ga Gb u La Lab b Lb : ℝ) (ha : 0 < a) (hd : 0 < d) (htau : 0 < tau)
    (eLa : La = (2 * (Ga - Gz) / a - u) / tau) (eLab : Lab = (2 * (Gb - Ga) / d - u) / tau)
    (eb : b = a + d) (eLb : Lb = (2 * (Gb - Gz) / b - u) / tau) :
    b * Lb = a * La + d * Lab := by
  subst eLb eb eLab eLa
  field_simp
  ring

/-- The Ω of MX_a minus that of M equals −a·tau/2 times the difference between the logarithmic gas pressure and its value at M/MX_a coexistence. -/
theorem omega_of_intermediate_relative_to_metal (a tau Gz Ga u x La : ℝ) (ha : 0 < a) (htau : 0 < tau)
    (eLa : La = (2 * (Ga - Gz) / a - u) / tau) :
    Ga - a * (u + tau * x) / 2 - Gz = (-a) * tau * (x - La) / 2 := by
  subst eLa
  field_simp
  ring

/-- The Ω of MX_a minus that of MX_b equals −d·tau/2 times the difference between the logarithmic pressure of MX_a/MX_b coexistence and that of the gas. -/
theorem omega_of_intermediate_relative_to_higher_compound (a d tau Ga Gb u x Lab b : ℝ) (ha : 0 < a) (hd : 0 < d) (htau : 0 < tau)
    (eLab : Lab = (2 * (Gb - Ga) / d - u) / tau) (eb : b = a + d) :
    Ga - a * (u + tau * x) / 2 - (Gb - b * (u + tau * x) / 2) = (-d) * tau * (Lab - x) / 2 := by
  subst eb eLab
  field_simp
  ring

/-- The Gibbs energy of the reaction b MX_a → d M + a MX_b equals a·d·tau/2 times the difference between the logarithmic coexistence pressures of MX_a/MX_b and M/MX_a. -/
theorem disproportionation_gibbs_energy_from_coexistence_pressures (a d tau Gz Ga Gb u La Lab b : ℝ) (ha : 0 < a) (hd : 0 < d) (htau : 0 < tau)
    (eLa : La = (2 * (Ga - Gz) / a - u) / tau) (eLab : Lab = (2 * (Gb - Ga) / d - u) / tau)
    (eb : b = a + d) :
    d * Gz + a * Gb - b * Ga = a * d * tau * (Lab - La) / 2 := by
  subst eb eLab eLa
  field_simp
  ring

/-- At the chemical potential of X where M and MX_b coexist, (Gb − Gz)/b, the Ω of MX_a minus that of M equals minus the Gibbs energy of the reaction b MX_a → d M + a MX_b, divided by b. -/
theorem omega_of_intermediate_on_metal_higher_compound_line (a d Gz Ga Gb b : ℝ) (ha : 0 < a) (hd : 0 < d) (eb : b = a + d) :
    Ga - Gz - a * (Gb - Gz) / b = (-(d * Gz + a * Gb - b * Ga)) / b := by
  subst eb
  field_simp
  ring

end CoexistencePressuresAndDisproportionationOfAn
